import Mathlib

/-!
# Gate-drain capacitance in the half-swing time of an inverter

The input of an inverter rises from 0 to the supply voltage V, and its output falls from V to V/2. CL is the total capacitance from the output to nodes of constant voltage, and Cg is the total gate-drain capacitance between input and output. Both are independent of voltage. J is the constant net current that the transistors draw out of the output node, without the capacitor currents.

The input is either a linear ramp or a sudden jump. For the ramp, T is the time of the full rise from 0 to V, and thB is the time from the start of J until the output reaches V/2, with the input still rising throughout. For the jump, J starts at the moment of the jump, and jump is the upward voltage step that the output makes through Cg.
-/

open Real

namespace GateDrainCapacitanceInTheHalf

/-- When the output reaches V/2 during the input ramp, the time thB equals the time in which the current J discharges a grounded capacitance CL + k·Cg by V/2, with k = 1 + 2·thB/T. -/
theorem ramp_crossing_time_eq_grounded_capacitor_time (V CL Cg J T thB : ℝ) (hV : 0 < V) (hCL : 0 < CL) (hCg : 0 < Cg) (hJ : 0 < J)
    (hT : 0 < T) (hne : 2 * (J - Cg * V / T) ≠ 0)
    (ethB : thB = V * (CL + Cg) / (2 * (J - Cg * V / T))) :
    thB = V * (CL + (1 + 2 * thB / T) * Cg) / (2 * J) := by
  subst ethB
  grind

/-- After a full input jump, the time in which J brings the output from its raised value V + jump down to V/2 is V·(CL + 3·Cg)/(2·J). The gate-drain capacitance thus counts three times. -/
theorem input_jump_crossing_time_eq_factor_three (V CL Cg J jump : ℝ) (hV : 0 < V) (hCL : 0 < CL) (hCg : 0 < Cg) (hJ : 0 < J)
    (ejump : jump = Cg * V / (CL + Cg)) :
    (CL + Cg) * (V / 2 + jump) / J = V * (CL + 3 * Cg) / (2 * J) := by
  subst ejump
  field_simp
  ring

end GateDrainCapacitanceInTheHalf
